import Mathlib

/-!
# Gas breakthrough pressure of a wetted pore with a curved throat

Gas quasi-statically displaces a wetting liquid of uniform surface tension γ from a rigid axisymmetric pore, without gravity. The throat has narrowest diameter d, and its wall profile is a circular arc of radius R. At a contact line of radius r, the Young–Laplace law gives the pressure difference Δp = 2γ cos(t − x)/r; a straight cylinder gives Δp₀ = 4γ cos t/d.

Here t is the uniform receding contact angle, measured through the liquid; x is the wall inclination at the contact line, positive where the pore widens ahead of the gas; e = d/(2R); rw = r/R; and Prat = Δp/Δp₀.

The following are taken as given. For small e and x of order e, Prat ≈ 1 + x tan t − x²/(2e). The breakthrough factor, the maximum of Prat along the wall, is F = (1 + √(1 + e(2 + e)/cos²t))/(2 + e).
-/

open Real

namespace GasBreakthroughPressureOfAWetted

/-- For positive t, x and e and nonzero denominators, inserting the contact-line radius rw = e + 1 − cos x into the ratio of the Young–Laplace pressure to the straight-wall pressure gives e cos(t − x)/(cos t (1 + e − cos x)). -/
theorem pressure_ratio_on_circular_arc_wall (t x e Prat rw : ℝ) (ht : 0 < t) (hx : 0 < x) (he : 0 < e)
    (hne : cos t * (1 + e - cos x) ≠ 0) (hne1 : 4 * cos t / (2 * e) ≠ 0) (hne2 : rw ≠ 0)
    (ePrat : Prat = e * cos (t - x) / (cos t * (1 + e - cos x))) (erw : rw = e + 1 - cos x) :
    2 * cos (t - x) / rw / (4 * cos t / (2 * e)) = Prat := by
  subst erw ePrat
  grind

/-- For positive t and e, the approximate pressure ratio 1 + x tan t − x²/(2e), evaluated at the wall inclination x = e tan t, equals 1 + (e/2) tan²t. -/
theorem approximate_pressure_ratio_at_inclination_e_tan_t (t e : ℝ) (ht : 0 < t) (he : 0 < e) :
    1 + e * tan t * tan t - (e * tan t) ^ 2 / (2 * e) = 1 + e * (tan t) ^ 2 / 2 := by
  field_simp
  ring

/-- For a positive contact angle with nonzero cosine, the expression for the breakthrough factor F equals 1 at e = 0, the case of a straight wall. -/
theorem breakthrough_factor_eq_one_for_straight_wall (t : ℝ) (ht : 0 < t) (hne : (cos t) ^ 2 ≠ 0) :
    (1 + √(1 + 0 * (2 + 0) / (cos t) ^ 2)) / (2 + 0) = 1 := by
  norm_num

end GasBreakthroughPressureOfAWetted
